import Mathlib

/-!
# Surface Green's function of a semi-infinite chain and an adatom coupled to it

Independent electrons move on a semi-infinite chain of orthonormal orbitals with site energy a and nearest-neighbour matrix element bb = b > 0. For energy E, put z = E − a. Above the band, zo is z and ss > 0 is its distance from the upper band edge 2b; go is the surface Green's function g there, taken as given in its square-root form.

The variable lam is λ, defined by z = b(λ + 1/λ) and taken real and positive; on the branch |λ| < 1, g = λ/b. In the Newns–Anderson model without electron repulsion, an adatom level ε couples to the first site by V. Here dd = (ε − a)/b and vv = V/b. The adatom Green's function is taken to be G = 1/(E − ε − V²g), and Gl is its closed form in λ.
-/

open Real

namespace SurfaceGreenSFunctionOfA

/-- Above the band, at z = 2b + ss, the square-root expression g = (z − √(z − 2b)·√(z + 2b))/(2b²), with bg assumed nonzero, satisfies b(bg + 1/(bg)) = z. That is, λ = bg solves z = b(λ + 1/λ). -/
theorem surface_green_function_satisfies_chain_equation_above_band (bb ss zo go : ℝ) (hbb : 0 < bb) (hss : 0 < ss) (hne : bb * go ≠ 0)
    (ezo : zo = 2 * bb + ss)
    (ego : go = (zo - √(zo - 2 * bb) * √(zo + 2 * bb)) / (2 * bb ^ 2)) :
    bb * (bb * go + 1 / (bb * go)) = zo := by
  subst ego ezo
  grind

/-- With E − ε = b(λ + 1/λ) − b·dd, V = b·vv > 0 and g = λ/b, the adatom Green's function 1/(E − ε − V²g) equals λ/(b[1 − dd·λ − (vv² − 1)λ²]), for λ > 0 and nonzero denominators. -/
theorem adatom_green_function_in_terms_of_lambda (lam bb vv dd Gl : ℝ) (hlam : 0 < lam) (hbb : 0 < bb) (hvv : 0 < vv)
    (hne : bb * (1 - dd * lam - (vv ^ 2 - 1) * lam ^ 2) ≠ 0)
    (hne1 : bb * (lam + 1 / lam) - bb * dd - (bb * vv) ^ 2 * lam / bb ≠ 0)
    (eGl : Gl = lam / (bb * (1 - dd * lam - (vv ^ 2 - 1) * lam ^ 2))) :
    1 / (bb * (lam + 1 / lam) - bb * dd - (bb * vv) ^ 2 * lam / bb) = Gl := by
  subst eGl
  field_simp
  ring

/-- For dd = 0 and vv = 1, where the adatom has the chain's site energy and coupling, the closed form of the adatom Green's function reduces to λ/b, the expression for the chain's surface Green's function. -/
theorem adatom_identical_to_chain_site_gives_surface_green_function (lam bb : ℝ) (hlam : 0 < lam) (hbb : 0 < bb)
    (hne : bb * (1 - 0 * lam - (1 ^ 2 - 1) * lam ^ 2) ≠ 0) :
    lam / (bb * (1 - 0 * lam - (1 ^ 2 - 1) * lam ^ 2)) = lam / bb := by
  ring

end SurfaceGreenSFunctionOfA
